import Mathlib

/-!
# A Dipole in a Spherical Cavity: Cavity Field, Reaction Field and Enhanced Moment

A spherical cavity of radius a lies in a linear, homogeneous, isotropic dielectric of relative permittivity ep without free charge. r is the distance from its centre. Two cases are treated: an empty cavity in a uniform distant field Ef along z, with the cavity field Gs inside, and a central point dipole along z without a distant field, where M is its moment divided by 4πε₀. In both, th is the polar angle from the z axis.

For the torque, the cavity field g1 points along z, and the contents are a central point with permanent moment mu1, at angle th to z in the xz plane, and isotropic polarisability al. f1 is the reaction field per unit of total moment, and mx and mz are the components of the total moment. Where q appears, the polarisability is that of a sphere of radius a and relative permittivity q in vacuum.
-/

open Real

namespace ADipoleInASphericalCavity

/-- For the empty cavity with the inner field 3·ep·Ef/(2·ep + 1), the potentials inside and outside agree at the wall. The outer potential is that of the distant field plus a dipole term. -/
theorem cavity_field_potential_continuous_at_wall (th a ep Ef : ℝ) (hth : 0 < th) (ha : 0 < a) (hep : 0 < ep) (hEf : 0 < Ef) :
    (-(3 * ep * Ef / (2 * ep + 1))) * a * cos th = ((-Ef) * a + (Ef - 3 * ep * Ef / (2 * ep + 1)) * a ^ 3 / a ^ 2) * cos th := by
  field_simp
  ring

/-- For the same two potentials, the radial derivative inside equals ep times the radial derivative outside at r = a. The normal component of the displacement is therefore continuous at the wall. -/
theorem cavity_field_normal_displacement_continuous_at_wall (th a ep Ef : ℝ) (hth : 0 < th) (ha : 0 < a) (hep : 0 < ep) (hEf : 0 < Ef) :
    deriv (fun r ↦ (-(3 * ep * Ef / (2 * ep + 1))) * r * cos th) a = ep * deriv (fun r ↦ ((-Ef) * r + (Ef - 3 * ep * Ef / (2 * ep + 1)) * a ^ 3 / r ^ 2) * cos th) a := by
  have hder1 : HasDerivAt (fun r ↦ (-(3 * ep * Ef / (2 * ep + 1))) * r * cos th) _ a :=
    ((hasDerivAt_id' _).const_mul (-(3 * ep * Ef / (2 * ep + 1)))).mul_const (cos th)
  have hder2 : HasDerivAt (fun r ↦ ((-Ef) * r + (Ef - 3 * ep * Ef / (2 * ep + 1)) * a ^ 3 / r ^ 2) * cos th) _ a :=
    (((hasDerivAt_id' _).const_mul (-Ef)).fun_add ((hasDerivAt_const _ ((Ef - 3 * ep * Ef / (2 * ep + 1)) * a ^ 3)).fun_div ((hasDerivAt_id' _).fun_pow 2) (by positivity))).mul_const (cos th)
  rw [hder1.deriv, hder2.deriv]
  field_simp
  ring

/-- The ratio of the cavity field to the distant field equals 3/2 minus 3/(2(2·ep + 1)). -/
theorem cavity_field_ratio_eq_three_halves_sub (ep Ef Gs : ℝ) (hep : 0 < ep) (hEf : 0 < Ef) (eGs : Gs = 3 * ep * Ef / (2 * ep + 1)) :
    Gs / Ef = 3 / 2 - 3 / (2 * (2 * ep + 1)) := by
  subst eGs
  field_simp
  ring

/-- For a point dipole at the centre of the cavity, the potential of the dipole and its uniform reaction field inside equals the dipole potential outside at the wall. -/
theorem reaction_field_potential_continuous_at_wall (th a ep M : ℝ) (hth : 0 < th) (ha : 0 < a) (hep : 0 < ep) (hM : 0 < M) :
    (M / a ^ 2 - 2 * (ep - 1) * M / (a ^ 3 * (2 * ep + 1)) * a) * cos th = 3 * M / (2 * ep + 1) * cos th / a ^ 2 := by
  field_simp
  ring

/-- For the potentials of the central dipole with its reaction field, the radial derivative inside equals ep times the radial derivative outside at r = a. The normal component of the displacement is therefore continuous at the wall. -/
theorem reaction_field_normal_displacement_continuous_at_wall (th a ep M : ℝ) (hth : 0 < th) (ha : 0 < a) (hep : 0 < ep) (hM : 0 < M) :
    deriv (fun r ↦ (M / r ^ 2 - 2 * (ep - 1) * M / (a ^ 3 * (2 * ep + 1)) * r) * cos th) a = ep * deriv (fun r ↦ 3 * M / (2 * ep + 1) * cos th / r ^ 2) a := by
  have hder1 : HasDerivAt (fun r ↦ (M / r ^ 2 - 2 * (ep - 1) * M / (a ^ 3 * (2 * ep + 1)) * r) * cos th) _ a :=
    (((hasDerivAt_const _ M).fun_div ((hasDerivAt_id' _).fun_pow 2) (by positivity)).fun_sub ((hasDerivAt_id' _).const_mul (2 * (ep - 1) * M / (a ^ 3 * (2 * ep + 1))))).mul_const (cos th)
  have hder2 : HasDerivAt (fun r ↦ 3 * M / (2 * ep + 1) * cos th / r ^ 2) _ a :=
    (hasDerivAt_const _ (3 * M / (2 * ep + 1) * cos th)).fun_div ((hasDerivAt_id' _).fun_pow 2) (by positivity)
  rw [hder1.deriv, hder2.deriv]
  field_simp
  ring

/-- The enhancement of the permanent moment, one divided by one minus the product of polarisability and reaction field factor, equals (q + 2)(2·ep + 1)/(3(2·ep + q)), provided that the denominator is not zero. -/
theorem moment_enhancement_closed_form (ep q : ℝ) (hep : 0 < ep) (hq : 0 < q)
    (hne : 1 - (q - 1) / (q + 2) * 2 * (ep - 1) / (2 * ep + 1) ≠ 0) :
    1 / (1 - (q - 1) / (q + 2) * 2 * (ep - 1) / (2 * ep + 1)) = (q + 2) * (2 * ep + 1) / (3 * (2 * ep + q)) := by
  grind

/-- The torque that the cavity field and the reaction field together exert on the total moment equals minus the derivative with respect to th of the orientation energy −mu1·g1·cos th/(1 − al·f1). -/
theorem torque_eq_neg_deriv_orientation_energy (th mu1 al f1 g1 mx mz : ℝ) (hth : 0 < th) (hmu1 : 0 < mu1) (hal : 0 < al) (hf1 : 0 < f1)
    (hg1 : 0 < g1) (hne : 1 - al * f1 ≠ 0) (emx : mx = mu1 * sin th / (1 - al * f1))
    (emz : mz = (mu1 * cos th + al * g1) / (1 - al * f1)) :
    mz * (f1 * mx) - mx * (g1 + f1 * mz) = -deriv (fun th ↦ (-mu1) * g1 * cos th / (1 - al * f1)) th := by
  subst emz emx
  have hder : HasDerivAt (fun th ↦ (-mu1) * g1 * cos th / (1 - al * f1)) _ th :=
    ((hasDerivAt_id' _).cos.const_mul ((-mu1) * g1)).div_const (1 - al * f1)
  rw [hder.deriv]
  ring

/-- The product of the moment enhancement and the ratio of cavity field to distant field equals ep(q + 2)/(2·ep + q). -/
theorem moment_enhancement_mul_cavity_field_ratio (ep q : ℝ) (hep : 0 < ep) (hq : 0 < q) :
    (q + 2) * (2 * ep + 1) / (3 * (2 * ep + q)) * 3 * ep / (2 * ep + 1) = ep * (q + 2) / (2 * ep + q) := by
  field_simp

end ADipoleInASphericalCavity
